import Mathlib

/-!
# The broken-symmetry determinant of the Hubbard dimer

Two electrons occupy two orthonormal orbitals a and b of a symmetric bond, with zero site energies, hopping element −t and on-site repulsion U (t, U > 0). Take a determinant with one α and one β electron in mirror-image orbitals of overlap x. Its energy is taken as given: E(x) = −2tx + Ux²/2. The value x = 1 is the restricted determinant; for U > 2t, x = 2t/U is the broken-symmetry unrestricted Hartree–Fock solution. The overlap x also equals the ionic-to-covalent amplitude ratio of the determinant's singlet part.

E0s is the exact ground-state energy, (U − √(U² + 16t²))/2, and x0s = 2t/(U − E0s) is the ionic-to-covalent amplitude ratio of the exact ground state. These two expressions enter as hypotheses.
-/

open Real

namespace TheBrokenSymmetryDeterminantOfThe

/-- The derivative of the determinant energy E(x) = −2tx + Ux²/2 with respect to the overlap x vanishes at x = 2t/U. -/
theorem determinant_energy_stationary_at_broken_symmetry_overlap (t U : ℝ) (ht : 0 < t) (hU : 0 < U) :
    deriv (fun x ↦ (-2) * t * x + U * x ^ 2 / 2) (2 * t / U) = 0 := by
  have hder : HasDerivAt (fun x ↦ (-2) * t * x + U * x ^ 2 / 2) _ (2 * t / U) :=
    ((hasDerivAt_id' _).const_mul ((-2) * t)).fun_add ((((hasDerivAt_id' _).fun_pow 2).const_mul U).div_const 2)
  rw [hder.deriv]
  grind

/-- At the overlap x = 2t/U, the determinant energy E(x) equals −2t²/U. -/
theorem broken_symmetry_energy (t U : ℝ) (ht : 0 < t) (hU : 0 < U) :
    (-2) * t * (2 * t / U) + U * (2 * t / U) ^ 2 / 2 = (-2) * t ^ 2 / U := by
  field_simp
  ring

/-- The restricted energy E(1) minus the broken-symmetry energy E(2t/U) equals (U − 2t)²/(2U). -/
theorem restricted_minus_broken_symmetry_energy (t U : ℝ) (ht : 0 < t) (hU : 0 < U) :
    (-2) * t * 1 + U * 1 ^ 2 / 2 - ((-2) * t * (2 * t / U) + U * (2 * t / U) ^ 2 / 2) = (U - 2 * t) ^ 2 / (2 * U) := by
  field_simp
  ring

/-- The broken-symmetry ionic-to-covalent amplitude ratio 2t/U minus the exact ground-state ratio x0s equals −(2t/U)·E0s/(U − E0s). -/
theorem broken_symmetry_minus_exact_ionic_ratio (t U E0s x0s : ℝ) (ht : 0 < t) (hU : 0 < U) (hne : U - E0s ≠ 0)
    (eE0s : E0s = (U - √(U ^ 2 + 16 * t ^ 2)) / 2) (ex0s : x0s = 2 * t / (U - E0s)) :
    2 * t / U - x0s = (-(2 * t / U)) * E0s / (U - E0s) := by
  subst ex0s eE0s
  grind

end TheBrokenSymmetryDeterminantOfThe
